import Mathlib

/-!
# Calculus steps for the gap between the compressibility and virial pressures in the random-phase approximation

A uniform classical fluid of number density ρ at inverse temperature β has a smooth, rapidly decaying, spherically symmetric pair potential with nonnegative Fourier transform ṽ(k). The random-phase approximation (RPA) sets the direct correlation function to −β times the potential. In the theorems, x stands for ρβṽ(k) at one wave number k and is assumed positive, log is the natural logarithm, and deriv is the derivative with respect to x. The RPA structure factor is S = 1/(1 + x).

The compressibility and virial routes give values Z_c and Z_v for βP/ρ, with P the pressure. With ∫ₖ = ∫d³k/(2π)³, their gap is

Z_c − Z_v = (1/(6ρ)) ∫ₖ (3x + k dx/dk) x/(1 + x).

Integration by parts turns this into (1/(2ρ)) ∫ₖ [log(1 + x) − x/(1 + x)]. The theorems are algebra and calculus steps used in rewriting and bounding this gap.
-/

open Real

namespace CalculusStepsForTheGapBetween

/-- For x > 0, the derivative of x − log(1 + x) with respect to x is x/(1 + x), the factor that multiplies k dx/dk in the integrand of the pressure gap. -/
theorem deriv_x_sub_log_one_add (x : ℝ) (hx : 0 < x) :
    deriv (fun x ↦ x - log (1 + x)) x = x / (1 + x) := by
  have hder : HasDerivAt (fun x ↦ x - log (1 + x)) _ x :=
    (hasDerivAt_id' _).fun_sub (((hasDerivAt_id' _).const_add 1).log (by positivity))
  rw [hder.deriv]
  field_simp
  ring

/-- For x > 0, the rational terms x²/(1 + x) − x, which appear in the integrand of the pressure gap after integration by parts, combine to −x/(1 + x). -/
theorem gap_rational_terms_combine (x : ℝ) (hx : 0 < x) :
    x ^ 2 / (1 + x) - x = (-x) / (1 + x) := by
  field_simp
  ring

/-- For x > 0, the integrand log(1 + x) − x/(1 + x) of the pressure gap has derivative x/(1 + x)² with respect to x. -/
theorem deriv_gap_integrand (x : ℝ) (hx : 0 < x) :
    deriv (fun x ↦ log (1 + x) - x / (1 + x)) x = x / (1 + x) ^ 2 := by
  have hder : HasDerivAt (fun x ↦ log (1 + x) - x / (1 + x)) _ x :=
    (((hasDerivAt_id' _).const_add 1).log (by positivity)).fun_sub ((hasDerivAt_id' _).fun_div ((hasDerivAt_id' _).const_add 1) (by positivity))
  rw [hder.deriv]
  field_simp
  ring

end CalculusStepsForTheGapBetween
